import Mathlib

/-!
# Exposure delay in the gap between two wafers: Fick's law and the wall correction

A trace gas diffuses through hydrogen, unconsumed, from the rim into a gap of width hs between wafers of radius Rs. With diffusion coefficient Ds, Fick's law gives the exposure delay (Rs² − r²)/(4·Ds) at radius r.

In a kinetic (BGK) model, molecular velocities are redrawn from the Maxwellian at rate nus, and the faces re-emit a fraction sg of arriving molecules diffusely, the rest specularly. For molecules with upward velocity component w at height z above the lower face, gg is the factor multiplying their Fickian share of the radial flux; Es = exp(−nus·hs/w) is their probability of crossing the gap without a redraw.

The mean thermal speed is vb, so each velocity component has variance u² = π·vb²/8. Since Ds = u²/nus, Fick's delay at the centre is nus·Rs²/(4u²). The faces erase radial velocity at the mean rate sg·vb/(2·hs).
-/

open Real

namespace ExposureDelayInTheGapBetween

/-- For any gap width hs, Fick's delay τ₀ = (Rs² − r²)/(4·Ds) satisfies −2π·r·hs·Ds·dτ₀/dr = π·r²·hs. That is, the time-integrated inflow through the curved surface of a cylinder of radius r and height hs, per unit rim concentration, equals the cylinder's volume. -/
theorem fick_delay_satisfies_cylinder_balance (r hs Rs Ds : ℝ) (hr : 0 < r) (hhs : 0 < hs) (hRs : 0 < Rs) (hDs : 0 < Ds) :
    (-2) * π * r * hs * Ds * deriv (fun r ↦ (Rs ^ 2 - r ^ 2) / (4 * Ds)) r = π * r ^ 2 * hs := by
  have hder : HasDerivAt (fun r ↦ (Rs ^ 2 - r ^ 2) / (4 * Ds)) _ r :=
    (((hasDerivAt_id' _).fun_pow 2).const_sub (Rs ^ 2)).div_const (4 * Ds)
  rw [hder.deriv]
  field_simp
  ring

/-- For upward-moving molecules, the radial flux factor gg = 1 − sg·exp(−nus·z/w)/(1 − (1 − sg)·Es), with nonzero denominator, satisfies the transport equation (w/nus)·∂gg/∂z + gg = 1. -/
theorem radial_flux_factor_solves_transport_equation (z w nus hs sg Es gg : ℝ) (hz : 0 < z) (hw : 0 < w) (hnus : 0 < nus) (hhs : 0 < hs)
    (hsg : 0 < sg) (hne : 1 - (1 - sg) * Es ≠ 0)
    (hne1 : 1 - (1 - sg) * exp ((-nus) * hs / w) ≠ 0) (eEs : Es = exp ((-nus) * hs / w))
    (egg : gg = 1 - sg * exp ((-nus) * z / w) / (1 - (1 - sg) * Es)) :
    w * deriv (fun z ↦ 1 - sg * exp ((-nus) * z / w) / (1 - (1 - sg) * exp ((-nus) * hs / w))) z / nus + gg = 1 := by
  subst egg eEs
  have hder : HasDerivAt (fun z ↦ 1 - sg * exp ((-nus) * z / w) / (1 - (1 - sg) * exp ((-nus) * hs / w))) _ z :=
    (((((hasDerivAt_id' _).const_mul (-nus)).div_const w).exp.const_mul sg).div_const (1 - (1 - sg) * exp ((-nus) * hs / w))).const_sub 1
  rw [hder.deriv]
  field_simp
  ring

/-- The wall rate sg·vb/(2·hs) multiplied by Rs²/(4u²), the centre delay per unit relaxation rate with u² = π·vb²/8, equals sg·Rs²/(π·vb·hs). -/
theorem centre_delay_term_from_wall_rate (hs Rs vb sg : ℝ) (hhs : 0 < hs) (hRs : 0 < Rs) (hvb : 0 < vb) (hsg : 0 < sg) :
    sg * vb / (2 * hs) * Rs ^ 2 / (4 * (π * vb ^ 2 / 8)) = sg * Rs ^ 2 / (π * vb * hs) := by
  field_simp
  ring

end ExposureDelayInTheGapBetween
